import Mathlib

/-!
# Barrier field beyond pinch-off and tunnelling leakage in an InAlN/GaN stack

An InAlN barrier of thickness d lies between a Schottky gate and a GaN buffer of thickness L, which ends at a back plane. The absolute permittivities are e1 (barrier) and e2 (GaN). The interface between barrier and buffer carries the fixed positive polarisation charge s per area. Barrier and buffer are free of space charge. The potential rises by v from gate to back plane. With an electron gas at the interface the barrier field is v/d; the gas is used up at the threshold v = s·d/e1. Foff is the barrier field without the gas, positive towards the gate.

For Fowler–Nordheim tunnelling from the gate, f is the barrier field and f²·exp(−b/f) is the current density divided by its field-independent prefactor. Here b = 4√(2m*)·φ^(3/2)/(3qħ), with effective mass m*, Schottky barrier height φ and elementary charge q.
-/

open Real

namespace BarrierFieldBeyondPinchOffAnd

/-- The barrier field without the electron gas, given as s/e1 plus a term proportional to the voltage beyond threshold, equals the single fraction (v + s·L/e2)/(d + e1·L/e2). -/
theorem barrier_field_without_gas_as_single_fraction (v s e1 e2 d L Foff : ℝ) (hv : 0 < v) (hs : 0 < s) (he1 : 0 < e1) (he2 : 0 < e2)
    (hd : 0 < d) (hL : 0 < L) (eFoff : Foff = s / e1 + (v - s * d / e1) / (d + L * e1 / e2)) :
    (v + s * L / e2) / (d + e1 * L / e2) = Foff := by
  subst eFoff
  field_simp
  ring

/-- The derivative of the gas-free barrier field with respect to v, divided by the slope 1/d that holds with the gas present, is 1/(1 + e1·L/(e2·d)). -/
theorem slope_ratio_of_barrier_field_without_and_with_gas (v s e1 e2 d L : ℝ) (hv : 0 < v) (hs : 0 < s) (he1 : 0 < e1) (he2 : 0 < e2) (hd : 0 < d)
    (hL : 0 < L) :
    deriv (fun v ↦ s / e1 + (v - s * d / e1) / (d + L * e1 / e2)) v * d = 1 / (1 + e1 * L / (e2 * d)) := by
  have hder : HasDerivAt (fun v ↦ s / e1 + (v - s * d / e1) / (d + L * e1 / e2)) _ v :=
    (((hasDerivAt_id' _).sub_const (s * d / e1)).div_const (d + L * e1 / e2)).const_add (s / e1)
  rw [hder.deriv]
  field_simp

/-- The derivative of the natural logarithm of the Fowler–Nordheim expression f²·exp(−b/f) with respect to the field f is 2/f + b/f². -/
theorem log_derivative_of_fowler_nordheim_current (f b : ℝ) (hf : 0 < f) (hb : 0 < b) :
    deriv (fun f ↦ log (f ^ 2 * exp ((-b) / f))) f = 2 / f + b / f ^ 2 := by
  have hder : HasDerivAt (fun f ↦ log (f ^ 2 * exp ((-b) / f))) _ f :=
    (((hasDerivAt_id' _).fun_pow 2).fun_mul ((hasDerivAt_const _ (-b)).fun_div (hasDerivAt_id' _) (by positivity)).exp).log (by positivity)
  rw [hder.deriv]
  field_simp
  ring

end BarrierFieldBeyondPinchOffAnd
